import Mathlib

/-!
# Nucleation barriers of box-shaped and single-layer metal nuclei

A metal nucleus on a substrate is a box with square base of side L and height eta·a ≥ a, with layer height a and area s per atom in a layer. Free facets have surface energy g; covering the substrate costs D > 0 per area, top facet included. Strain, edge and corner energies are neglected. The driving force m is the adatom chemical potential minus the bulk one; x = m/(sD). The free energy is G = −D(eta·x−1)L² + 4g·a·eta·L. For eta·x > 1 its maximum over L, the barrier at that height, lies at the critical side Lr = 2g·a·eta/(D(eta·x−1)). A flat nucleus has eta = 1; q replaces eta for whole layers. In units of B = 4g²a²/D, the flat barrier is 1/(x−1), and the box barrier (G stationary in both side and height) is 4/x².
-/

open Real

namespace NucleationBarriersOfBoxShapedAnd

/-- Minus the derivative of the flat barrier 4g²a²s/(m − sD) with respect to the driving force m equals L²/s, the number of atoms in a single layer with the critical side L = 2gas/(m − sD). -/
theorem neg_deriv_flat_barrier_eq_atom_count (g a s D m : ℝ) (hg : 0 < g) (ha : 0 < a) (hs : 0 < s) (hD : 0 < D) (hm : 0 < m)
    (hne : m - s * D ≠ 0) :
    -deriv (fun m ↦ 4 * g ^ 2 * a ^ 2 * s / (m - s * D)) m = (2 * g * a * s / (m - s * D)) ^ 2 / s := by
  have hder : HasDerivAt (fun m ↦ 4 * g ^ 2 * a ^ 2 * s / (m - s * D)) _ m :=
    (hasDerivAt_const _ (4 * g ^ 2 * a ^ 2 * s)).fun_div ((hasDerivAt_id' _).sub_const (s * D)) hne
  rw [hder.deriv]
  field_simp
  ring

/-- In units of B, the flat barrier minus the box barrier equals (x − 2)²/(x²(x − 1)). -/
theorem flat_barrier_sub_box_barrier (x : ℝ) (hx : 0 < x) (hne : x - 1 ≠ 0) (hne1 : x ^ 2 * (x - 1) ≠ 0) :
    1 / (x - 1) - 4 / x ^ 2 = (x - 2) ^ 2 / (x ^ 2 * (x - 1)) := by
  field_simp
  ring

/-- At fixed height eta·a, the free energy at the critical side Lr equals B·eta²/(eta·x − 1), with B = 4g²a²/D. -/
theorem free_energy_at_critical_side (g a D x eta Lr : ℝ) (hg : 0 < g) (ha : 0 < a) (hD : 0 < D) (hx : 0 < x) (heta : 0 < eta)
    (hne : D * (eta * x - 1) ≠ 0) (hne1 : eta * x - 1 ≠ 0)
    (eLr : Lr = 2 * g * a * eta / (D * (eta * x - 1))) :
    (-D) * (eta * x - 1) * Lr ^ 2 + 4 * g * a * eta * Lr = 4 * g ^ 2 * a ^ 2 / D * eta ^ 2 / (eta * x - 1) := by
  subst eLr
  field_simp
  ring

/-- In units of B, the fixed-height barrier eta²/(eta·x − 1) has the derivative eta(eta·x − 2)/(eta·x − 1)² with respect to eta. -/
theorem deriv_barrier_wrt_scaled_height (x eta : ℝ) (hx : 0 < x) (heta : 0 < eta) (hne : eta * x - 1 ≠ 0)
    (hne1 : (eta * x - 1) ^ 2 ≠ 0) :
    deriv (fun eta ↦ eta ^ 2 / (eta * x - 1)) eta = eta * (eta * x - 2) / (eta * x - 1) ^ 2 := by
  have hder : HasDerivAt (fun eta ↦ eta ^ 2 / (eta * x - 1)) _ eta :=
    ((hasDerivAt_id' _).fun_pow 2).fun_div (((hasDerivAt_id' _).mul_const x).sub_const 1) hne
  rw [hder.deriv]
  ring

/-- In units of B, the barrier for q layers minus the barrier for one layer equals (q − 1)(qx − q − 1)/((qx − 1)(x − 1)). -/
theorem multilayer_barrier_sub_flat_barrier (x q : ℝ) (hx : 0 < x) (hq : 0 < q) (hne : q * x - 1 ≠ 0) (hne1 : x - 1 ≠ 0)
    (hne2 : (q * x - 1) * (x - 1) ≠ 0) :
    q ^ 2 / (q * x - 1) - 1 / (x - 1) = (q - 1) * (q * x - q - 1) / ((q * x - 1) * (x - 1)) := by
  field_simp
  ring

/-- At x = 3/2, the one-layer critical nucleus holds twice as many atoms as the two-layer one, the atoms being counted as Lr²·eta/s. -/
theorem one_layer_nucleus_has_twice_the_atoms_of_two_layer_at_three_halves (g a s D : ℝ) (hg : 0 < g) (ha : 0 < a) (hs : 0 < s) (hD : 0 < D)
    (hne : D * (1 * (3 / 2) - 1) ≠ 0) (hne1 : D * (2 * (3 / 2) - 1) ≠ 0) :
    (2 * g * a * 1 / (D * (1 * (3 / 2) - 1))) ^ 2 * 1 / s = 2 * ((2 * g * a * 2 / (D * (2 * (3 / 2) - 1))) ^ 2 * 2 / s) := by
  ring

end NucleationBarriersOfBoxShapedAnd
